import Mathlib

/-!
# Donor response and its asymmetry in a two-cell junctionless nanowire

An n-type gate-all-around nanowire has two cells in series, cell 1 at the source and cell 2 at the drain. Drain voltage vd is small and mobility fixed. At potentials y1, y2 the cells hold ne1, ne2 electrons; nr is the nominal donor number per cell, vt the thermal voltage k_BT/q, gs the conductance per electron, and f0 the quasi-Fermi potential between the cells, with the source at 0.

Cs is the capacitance of each cell to the gate, Cx that between the cells; qa = q·ne1/vt and qb = q·ne2/vt are the electron capacitances. To first order, ba and bb are the changes of the current I per unit of fixed charge added to cells 1 and 2. Multiplied by vt·((Cs + Cx + qa)(Cs + Cx + qb) − Cx²)/I, they become bl1 and bl2. etas is the closed form of their asymmetry.
-/

open Real

namespace DonorResponseAndItsAsymmetryIn

/-- With the quasi-Fermi potential between the cells at vd·ne2/(ne1 + ne2), the currents through the two cells are equal. -/
theorem intermediate_potential_gives_equal_cell_currents (vt nr gs vd y1 y2 ne1 ne2 f0 : ℝ) (hvt : 0 < vt) (hnr : 0 < nr) (hgs : 0 < gs)
    (hvd : 0 < vd) (hy1 : 0 < y1) (hy2 : 0 < y2) (ene1 : ne1 = nr * exp (y1 / vt))
    (ene2 : ne2 = nr * exp (y2 / vt)) (ef0 : f0 = vd * ne2 / (ne1 + ne2)) :
    gs * ne1 * f0 = gs * ne2 * (vd - f0) := by
  subst ef0 ene2 ene1
  field_simp
  ring

/-- The difference of the two scaled charge responses divided by their sum equals the closed expression etas in the gate, coupling and electron capacitances. -/
theorem donor_response_asymmetry_closed_form (Cs Cx qa qb bl1 bl2 etas : ℝ) (hCs : 0 < Cs) (hCx : 0 < Cx) (hqa : 0 < qa)
    (hqb : 0 < qb) (ebl1 : bl1 = qb / (qa + qb) * (Cs + Cx + qb) + qa / (qa + qb) * Cx)
    (ebl2 : bl2 = qa / (qa + qb) * (Cs + Cx + qa) + qb / (qa + qb) * Cx)
    (eetas : etas = (qb - qa) * (Cs + qa + qb) / ((Cs + 2 * Cx) * (qa + qb) + qa ^ 2 + qb ^ 2)) :
    (bl1 - bl2) / (bl1 + bl2) = etas := by
  subst eetas ebl2 ebl1
  field_simp
  ring

/-- The sum of the squared charge responses of the two cells, divided by the square of their sum, equals half of one plus the squared asymmetry. The asymmetry is the difference of the responses divided by their sum. -/
theorem normalized_sum_of_squared_responses_from_asymmetry (ba bb : ℝ) (hba : 0 < ba) (hbb : 0 < bb) :
    (ba ^ 2 + bb ^ 2) / (ba + bb) ^ 2 = (1 + ((ba - bb) / (ba + bb)) ^ 2) / 2 := by
  field_simp
  ring

end DonorResponseAndItsAsymmetryIn
